import Mathlib

/-!
# Anharmonic constants and l = ±3 splitting of a degenerate vibration

A doubly degenerate vibration of a symmetric top (wavenumber ω, dimensionless coordinates q_a, q_b, r²=q_a²+q_b²) is perturbed by a trigonal term ωε(q_a³−3q_a·q_b²)/6, a quartic term ωκr⁴/24 and a coupling ωσq_s·r²/2 to a totally symmetric mode q_s of wavenumber rho·ω. The perturbation-theory expressions are taken as given; the theorems check their algebra.

n and m count circular quanta, with v=n+m and l=n−m. Nn is N=v+1, and eta is κ/ε². Tnm and Tmn are the sums of squared matrix elements, each divided by −Δv, of (q_a+iq_b)³ and (q_a−iq_b)³ respectively. In the energy terms xN²+gl², xs and gs are the symmetric mode's contributions to x and g in units of ωσ²; xe and gh are the trigonal plus quartic contributions in units of ωε². dl is the leading splitting E(A₁)−E(A₂) of the l=±3 pair (v=3, 5, 7) from the trigonal and quartic terms, in units of ωε⁴.
-/

open Real

namespace AnharmonicConstantsAndLSplittingOf

/-- For positive n and m, the two sums Tnm and Tmn that make up the second-order trigonal shift add to −15N² + 21l² + 11, where N = n + m + 1 and l = n − m. -/
theorem trigonal_second_order_sum (n m Tmn Tnm : ℝ) (hn : 0 < n) (hm : 0 < m)
    (eTmn : Tmn = (-(m + 1)) * (m + 2) * (m + 3) / 3 - 9 * (m + 1) * (m + 2) * n + 9 * (m + 1) * n * (n - 1) + n * (n - 1) * (n - 2) / 3)
    (eTnm : Tnm = (-(n + 1)) * (n + 2) * (n + 3) / 3 - 9 * (n + 1) * (n + 2) * m + 9 * (n + 1) * m * (m - 1) + m * (m - 1) * (m - 2) / 3) :
    Tnm + Tmn = (-15) * (n + m + 1) ^ 2 + 21 * (n - m) ^ 2 + 11 := by
  subst eTnm eTmn
  ring

/-- For positive eta, the trigonal plus quartic contributions xe = (3·eta − 5)/48 and gh = (7 − eta)/48 satisfy xe + 3·gh = 1/3, whatever the value of eta. -/
theorem x_plus_three_g_independent_of_quartic_constant (eta gh xe : ℝ) (heta : 0 < eta) (egh : gh = (7 - eta) / 48)
    (exe : xe = (3 * eta - 5) / 48) :
    xe + 3 * gh = 1 / 3 := by
  subst exe egh
  ring

/-- For a positive frequency ratio rho away from the Fermi resonance rho = 2, the expressions gs = −rho/(16(4 − rho²)) and xs = −1/(8·rho) − gs give xs = −(8 − 3·rho²)/(16·rho·(4 − rho²)). -/
theorem symmetric_mode_contribution_to_x_as_single_fraction (rho gs xs : ℝ) (hrho : 0 < rho) (hne : 16 * (4 - rho ^ 2) ≠ 0)
    (hne1 : 16 * rho * (4 - rho ^ 2) ≠ 0) (egs : gs = (-rho) / (16 * (4 - rho ^ 2)))
    (exs : xs = (-1) / (8 * rho) - gs) :
    xs = (-(8 - 3 * rho ^ 2)) / (16 * rho * (4 - rho ^ 2)) := by
  subst exs egs
  grind

/-- For positive N and eta, twice the element coupling l = −3 to l = +3, taken as N(N² − 4)/8 times the sum of the trigonal coefficient −252/(12·6³) and the mixed trigonal-quartic coefficient 52·eta/(24·6²), equals the splitting dl = (13·eta − 21)N(N² − 4)/864. -/
theorem l3_splitting_from_off_diagonal_element (Nn eta dl : ℝ) (hNn : 0 < Nn) (heta : 0 < eta)
    (edl : dl = (13 * eta - 21) * Nn * (Nn ^ 2 - 4) / 864) :
    2 * (Nn * (Nn ^ 2 - 4) / 8) * ((-252) / (12 * 6 ^ 3) + 52 * eta / (24 * 6 ^ 2)) = dl := by
  subst edl
  ring

/-- At v = 3 (N = 4) and for positive eta, the expression for the l = ±3 splitting, in units of ωε⁴, equals the purely trigonal value −7/6 times the factor 1 − 13·eta/21. -/
theorem l3_splitting_at_v3_with_trigonal_part_factored_out (eta : ℝ) (heta : 0 < eta) :
    (13 * eta - 21) * 4 * (4 ^ 2 - 4) / 864 = (-(7 / 6)) * (1 - 13 * eta / 21) := by
  ring

/-- At v = 3 (N = 4) and for positive eta, the expression for the l = ±3 splitting, in units of ωε⁴, equals its part linear in the quartic constant, 13·eta/18, times the factor 1 − 21/(13·eta). -/
theorem l3_splitting_at_v3_with_quartic_part_factored_out (eta : ℝ) (heta : 0 < eta) :
    (13 * eta - 21) * 4 * (4 ^ 2 - 4) / 864 = 13 / 18 * eta * (1 - 21 / (13 * eta)) := by
  field_simp
  ring

end AnharmonicConstantsAndLSplittingOf
